import Mathlib

/-!
# Ion-assisted desorption yield with site refilling

Ions eject adsorbates from equivalent surface sites; neutrals refill empty ones. Both arrive as independent Poisson streams with constant fluxes gi (ions) and gn (neutrals); Rv = gn/gi. A neutral sticks on an empty site with probability sv. The yield, adsorbates ejected by ions per ion, is the coverage times yv, the yield at full coverage. With site density n, ka = sv·gn/n and kd = yv·gi/n are the rate constants for filling and emptying a site. Without abstraction, Ysym is the steady yield, Jsym the steady desorbed flux, q0 the initial coverage, qt the coverage at time t, and qs the steady coverage. With abstraction, a neutral hitting an occupied site removes the adsorbate with probability bv; the steady coverage is then qb with ions and qn under neutrals alone. The closed forms for coverages, yield and flux are taken as given.
-/

open Real

namespace IonAssistedDesorptionYieldWithSite

/-- The yield at full coverage yv times the steady coverage sv·Rv/(sv·Rv + yv) equals the steady yield Ysym = yv/(1 + yv/(sv·Rv)). -/
theorem full_coverage_yield_times_steady_coverage_eq_steady_yield (yv sv Rv Ysym : ℝ) (hyv : 0 < yv) (hsv : 0 < sv) (hRv : 0 < Rv)
    (eYsym : Ysym = yv / (1 + yv / (sv * Rv))) :
    yv * (sv * Rv / (sv * Rv + yv)) = Ysym := by
  subst eYsym
  field_simp

/-- The reciprocal of the steady yield is the sum 1/yv + 1/(sv·Rv). -/
theorem reciprocal_steady_yield_eq_sum_of_reciprocals (yv sv Rv Ysym : ℝ) (hyv : 0 < yv) (hsv : 0 < sv) (hRv : 0 < Rv)
    (eYsym : Ysym = yv / (1 + yv / (sv * Rv))) :
    1 / Ysym = 1 / yv + 1 / (sv * Rv) := by
  subst eYsym
  field_simp

/-- The steady yield equals sv·Rv times the steady fraction of empty sites, which is the number of neutrals captured per ion. -/
theorem steady_yield_eq_neutrals_captured_per_ion (yv sv Rv Ysym : ℝ) (hyv : 0 < yv) (hsv : 0 < sv) (hRv : 0 < Rv)
    (eYsym : Ysym = yv / (1 + yv / (sv * Rv))) :
    Ysym = sv * Rv * (1 - sv * Rv / (sv * Rv + yv)) := by
  subst eYsym
  field_simp
  ring

/-- At the crossover flux ratio yv/sv, the steady yield is half the yield at full coverage. -/
theorem steady_yield_is_half_at_crossover_ratio (yv sv : ℝ) (hyv : 0 < yv) (hsv : 0 < sv) :
    yv / (1 + yv / (sv * (yv / sv))) = yv / 2 := by
  field_simp
  ring

/-- At the flux ratio 9·yv/sv, the steady yield is nine tenths of the yield at full coverage. -/
theorem steady_yield_is_nine_tenths_at_nine_times_crossover_ratio (yv sv : ℝ) (hyv : 0 < yv) (hsv : 0 < sv) :
    yv / (1 + yv / (sv * (9 * yv / sv))) = 9 * yv / 10 := by
  field_simp
  ring

/-- The reaction order of the steady desorbed flux in the ion flux, gi·(∂Jsym/∂gi)/Jsym = ∂ ln Jsym/∂ ln gi at fixed gn, equals the steady coverage sv·gn/(sv·gn + yv·gi). -/
theorem order_in_ion_flux_equals_steady_coverage (yv sv gi gn Jsym : ℝ) (hyv : 0 < yv) (hsv : 0 < sv) (hgi : 0 < gi) (hgn : 0 < gn)
    (eJsym : Jsym = gi * yv / (1 + yv * gi / (sv * gn))) :
    gi * deriv (fun gi ↦ gi * yv / (1 + yv * gi / (sv * gn))) gi / Jsym = sv * gn / (sv * gn + yv * gi) := by
  subst eJsym
  have hder : HasDerivAt (fun gi ↦ gi * yv / (1 + yv * gi / (sv * gn))) _ gi :=
    ((hasDerivAt_id' _).mul_const yv).fun_div ((((hasDerivAt_id' _).const_mul yv).div_const (sv * gn)).const_add 1) (by positivity)
  rw [hder.deriv]
  field_simp
  ring

/-- The reaction order of the steady desorbed flux in the neutral flux, gn·(∂Jsym/∂gn)/Jsym = ∂ ln Jsym/∂ ln gn at fixed gi, equals the steady fraction of empty sites, 1 − sv·gn/(sv·gn + yv·gi). -/
theorem order_in_neutral_flux_equals_empty_fraction (yv sv gi gn Jsym : ℝ) (hyv : 0 < yv) (hsv : 0 < sv) (hgi : 0 < gi) (hgn : 0 < gn)
    (eJsym : Jsym = gi * yv / (1 + yv * gi / (sv * gn))) :
    gn * deriv (fun gn ↦ gi * yv / (1 + yv * gi / (sv * gn))) gn / Jsym = 1 - sv * gn / (sv * gn + yv * gi) := by
  subst eJsym
  have hder : HasDerivAt (fun gn ↦ gi * yv / (1 + yv * gi / (sv * gn))) _ gn :=
    (hasDerivAt_const _ (gi * yv)).fun_div (((hasDerivAt_const _ (yv * gi)).fun_div ((hasDerivAt_id' _).const_mul sv) (by positivity)).const_add 1) (by positivity)
  rw [hder.deriv]
  field_simp
  ring

/-- For t > 0, the coverage qt = qs + (q0 − qs)·exp(−(ka + kd)·t), with qs = ka/(ka + kd), satisfies the rate equation dqt/dt = ka·(1 − qt) − kd·qt. -/
theorem exponential_relaxation_satisfies_coverage_equation (t ka kd q0 qs qt : ℝ) (ht : 0 < t) (hka : 0 < ka) (hkd : 0 < kd) (hq0 : 0 < q0)
    (eqs : qs = ka / (ka + kd)) (eqt : qt = qs + (q0 - qs) * exp ((-(ka + kd)) * t)) :
    deriv (fun t ↦ ka / (ka + kd) + (q0 - ka / (ka + kd)) * exp ((-(ka + kd)) * t)) t = ka * (1 - qt) - kd * qt := by
  subst eqt eqs
  have hder : HasDerivAt (fun t ↦ ka / (ka + kd) + (q0 - ka / (ka + kd)) * exp ((-(ka + kd)) * t)) _ t :=
    (((hasDerivAt_id' _).const_mul (-(ka + kd))).exp.const_mul (q0 - ka / (ka + kd))).const_add (ka / (ka + kd))
  rw [hder.deriv]
  field_simp
  ring

/-- At time zero, the exponentially relaxing coverage equals the initial coverage q0. -/
theorem exponential_relaxation_starts_at_initial_coverage (ka kd q0 : ℝ) (hka : 0 < ka) (hkd : 0 < kd) (hq0 : 0 < q0) :
    ka / (ka + kd) + (q0 - ka / (ka + kd)) * exp ((-(ka + kd)) * 0) = q0 := by
  norm_num

/-- At the coverage qb = sv·Rv/((sv + bv)·Rv + yv), the capture of neutrals per ion, sv·Rv·(1 − qb), equals the loss per ion by abstraction, bv·Rv·qb, plus that by ion-induced desorption, yv·qb. -/
theorem coverage_with_abstraction_satisfies_steady_balance (yv sv Rv bv qb : ℝ) (hyv : 0 < yv) (hsv : 0 < sv) (hRv : 0 < Rv) (hbv : 0 < bv)
    (eqb : qb = sv * Rv / ((sv + bv) * Rv + yv)) :
    sv * Rv * (1 - qb) = bv * Rv * qb + yv * qb := by
  subst eqb
  field_simp
  ring

/-- With abstraction, the steady yield yv·qb of adsorbates ejected by ions equals yv/(1 + bv/sv + yv/(sv·Rv)). -/
theorem steady_yield_with_abstraction_closed_form (yv sv Rv bv qb : ℝ) (hyv : 0 < yv) (hsv : 0 < sv) (hRv : 0 < Rv) (hbv : 0 < bv)
    (eqb : qb = sv * Rv / ((sv + bv) * Rv + yv)) :
    yv * qb = yv / (1 + bv / sv + yv / (sv * Rv)) := by
  subst eqb
  field_simp

/-- With abstraction, the reciprocal of the steady yield yv·qb is 1/(qn·yv) + 1/(sv·Rv), where qn = sv/(sv + bv) is the steady coverage under neutrals alone. -/
theorem reciprocal_yield_with_abstraction_eq_sum_of_reciprocals (yv sv Rv bv qb qn : ℝ) (hyv : 0 < yv) (hsv : 0 < sv) (hRv : 0 < Rv) (hbv : 0 < bv)
    (eqb : qb = sv * Rv / ((sv + bv) * Rv + yv)) (eqn : qn = sv / (sv + bv)) :
    1 / (yv * qb) = 1 / (qn * yv) + 1 / (sv * Rv) := by
  subst eqn eqb
  field_simp

end IonAssistedDesorptionYieldWithSite
